import Mathlib

/-!
# Hole spectrum of a Hartree–Fock state: two-line self-energy and a Coulomb integral

An electron is suddenly removed from a Hartree–Fock spin orbital of energy ε (atomic units). By the Manne–Åberg sum rule, the ionisation lines have total weight 1 and centroid −ε. For a two-line spectrum, Aa > 0 is the main line's distance below −ε (the relaxation shift) and Bb > 0 is the satellite's distance above −ε. With x = z − ε, the hole Green's function at energy z is 1/(x − M(x)), with main pole at x = Aa. The self-energy M(x) = Aa·Bb/(x + Bb − Aa) is taken as given.

In the Coulomb integral ⟨pq|st⟩ over unnormalised s functions exp(−ζ_p r), with measure r² dr, mu = ζ_p + ζ_s and nu = ζ_q + ζ_t are the positive exponent sums of the electrons at radii r₁ and r₂. The contributions of the two radial regions are taken as given.
-/

open Real

namespace HoleSpectrumOfAHartreeFock

/-- For a two-line spectrum, the self-energy M(x) evaluated at the main pole x = Aa equals the relaxation shift Aa. -/
theorem two_line_self_energy_at_main_pole_eq_shift (Aa Bb : ℝ) (hAa : 0 < Aa) (hBb : 0 < Bb) (hne : Aa + Bb - Aa ≠ 0) :
    Aa * Bb / (Aa + Bb - Aa) = Aa := by
  field_simp
  ring

/-- For a two-line spectrum, the main-line weight 1/(1 − dM/dx), taken at x = Aa with nonzero denominator, equals Bb/(Aa + Bb). This is the satellite's distance from the centroid divided by the separation of the two lines. -/
theorem two_line_main_pole_weight_eq_lever_ratio (Aa Bb : ℝ) (hAa : 0 < Aa) (hBb : 0 < Bb)
    (hne : 1 - deriv (fun x ↦ Aa * Bb / (x + Bb - Aa)) Aa ≠ 0) (hne1 : Aa + Bb - Aa ≠ 0) :
    1 / (1 - deriv (fun x ↦ Aa * Bb / (x + Bb - Aa)) Aa) = Bb / (Aa + Bb) := by
  have hder : HasDerivAt (fun x ↦ Aa * Bb / (x + Bb - Aa)) _ Aa :=
    (hasDerivAt_const _ (Aa * Bb)).fun_div (((hasDerivAt_id' _).add_const Bb).sub_const Aa) (by positivity)
  rw [hder.deriv]
  grind

/-- The contribution 6/[mu(mu + nu)⁴] + 2/[mu²(mu + nu)³] of the region r₁ > r₂ to the Coulomb integral and that of the region r₂ > r₁, with mu and nu exchanged, add up to 2(mu² + 3·mu·nu + nu²)/[mu²·nu²·(mu + nu)³]. -/
theorem coulomb_integral_radial_regions_sum (mu nu : ℝ) (hmu : 0 < mu) (hnu : 0 < nu) :
    6 / (mu * (mu + nu) ^ 4) + 2 / (mu ^ 2 * (mu + nu) ^ 3) + 6 / (nu * (mu + nu) ^ 4) + 2 / (nu ^ 2 * (mu + nu) ^ 3) = 2 * (mu ^ 2 + 3 * mu * nu + nu ^ 2) / (mu ^ 2 * nu ^ 2 * (mu + nu) ^ 3) := by
  field_simp
  ring

end HoleSpectrumOfAHartreeFock
